import Mathlib

/-!
# Charge-state balance of ions in a diluted Planck field

Two neighbouring charge states of an ion, in their ground levels, are in steady state in an ideal plasma with Maxwellian electrons and a diluted Planck radiation field. Electron impact and photons ionise; radiative capture (spontaneous and stimulated) and three-body capture recombine. Dielectronic capture is left out.

yy is the electron density divided by the density at which the spontaneous radiative and three-body capture rates are equal. ww is the dilution factor of the field. For the undiluted field (ww = 1), pp is the photoionisation rate per ion divided by K α, and ss is the ratio of stimulated to spontaneous radiative capture. Here α is the spontaneous radiative capture coefficient and K the Saha value of electron density times the upper-to-lower charge-state ratio. The balance gives this ratio, as a fraction of its Saha value, as b = (yy + ww·pp)/(1 + ww·ss + yy).
-/

open Real

namespace ChargeStateBalanceOfIonsIn

/-- In an undiluted Planck field at the electron temperature, where ww = 1 and pp = 1 + ss, the charge-state ratio equals its Saha value at every electron density. -/
theorem saha_ratio_in_undiluted_field_at_electron_temperature (yy ss : ℝ) (hyy : 0 < yy) (hss : 0 < ss) :
    (yy + (1 + ss)) / (1 + ss + yy) = 1 := by
  field_simp
  ring

/-- At the scaled electron density yy = 1 − ww·(2·pp − ss), the charge-state ratio is half its Saha value. -/
theorem half_saha_ratio_at_shifted_density (ww pp ss : ℝ) (hww : 0 < ww) (hpp : 0 < pp) (hss : 0 < ss)
    (hne : 1 + ww * ss + (1 - ww * (2 * pp - ss)) ≠ 0) :
    (1 - ww * (2 * pp - ss) + ww * pp) / (1 + ww * ss + (1 - ww * (2 * pp - ss))) = 1 / 2 := by
  field_simp
  ring

/-- At fixed electron density, the derivative of ln b with respect to the dilution factor ww, taken at ww = 0, is pp/yy − ss/(1 + yy). -/
theorem log_deriv_saha_fraction_at_zero_dilution_factor (yy pp ss : ℝ) (hyy : 0 < yy) (hpp : 0 < pp) (hss : 0 < ss) (hne : 1 + 0 * ss + yy ≠ 0) :
    deriv (fun ww ↦ log ((yy + ww * pp) / (1 + ww * ss + yy))) 0 = pp / yy - ss / (1 + yy) := by
  have hder : HasDerivAt (fun ww ↦ log ((yy + ww * pp) / (1 + ww * ss + yy))) _ 0 :=
    ((((hasDerivAt_id' _).mul_const pp).const_add yy).fun_div ((((hasDerivAt_id' _).mul_const ss).const_add 1).add_const yy) (by positivity)).log (by positivity)
  rw [hder.deriv]
  field_simp
  ring

end ChargeStateBalanceOfIonsIn
